import Mathlib

/-!
# Zero and first diffraction orders in two-beam imaging of a phase-shifting mask

A thin periodic mask has amplitude transmission 1 in its clear part, a fraction d of each period (0 < d < 1), and −t in its background, with 0 ≤ t ≤ 1. Each of two mutually incoherent source points sends the zero order and one first order through the lens, at opposite pupil coordinates and with equal lens factors. The electric field is parallel to the lines, so the two waves add as scalars.

With s = sin(πd)/π, the zero-order amplitude is d − t(1 − d) and the first-order amplitude is (1 + t)s. Their magnitudes are a and b, respectively. Two particular values of t are tb = (d − s)/(1 − d + s) and tc = (d + s)/(1 − d − s).
-/

open Real

namespace ZeroAndFirstDiffractionOrdersIn

/-- The image contrast, formed from the maximum intensity (a + b)² and the minimum intensity (a − b)², equals 1 − (a − b)²/(a² + b²). -/
theorem contrast_from_order_magnitudes (a b : ℝ) (hne : (a + b) ^ 2 + (a - b) ^ 2 ≠ 0) (hne1 : a ^ 2 + b ^ 2 ≠ 0) :
    ((a + b) ^ 2 - (a - b) ^ 2) / ((a + b) ^ 2 + (a - b) ^ 2) = 1 - (a - b) ^ 2 / (a ^ 2 + b ^ 2) := by
  field_simp
  ring

/-- For t = tb, the zero-order amplitude equals the first-order amplitude. -/
theorem orders_equal_at_tb (d s tb : ℝ) (hd : 0 < d) (hne : 1 - d + s ≠ 0) (es : s = sin (π * d) / π)
    (etb : tb = (d - s) / (1 - d + s)) :
    d - tb * (1 - d) = (1 + tb) * s := by
  subst etb es
  grind

/-- For t = tc, the zero-order amplitude is the negative of the first-order amplitude. -/
theorem orders_opposite_at_tc (d s tc : ℝ) (hd : 0 < d) (hne : 1 - d - s ≠ 0) (es : s = sin (π * d) / π)
    (etc : tc = (d + s) / (1 - d - s)) :
    d - tc * (1 - d) = (-(1 + tc)) * s := by
  subst etc es
  grind

/-- The derivative of d − s with respect to the clear fraction d is 1 − cos(πd). -/
theorem deriv_d_minus_s (d : ℝ) (hd : 0 < d) :
    deriv (fun d ↦ d - sin (π * d) / π) d = 1 - cos (π * d) := by
  have hder : HasDerivAt (fun d ↦ d - sin (π * d) / π) _ d :=
    (hasDerivAt_id' _).fun_sub (((hasDerivAt_id' _).const_mul π).sin.div_const π)
  rw [hder.deriv]
  field_simp

/-- The derivative of d + s with respect to the clear fraction d is 1 + cos(πd). -/
theorem deriv_d_plus_s (d : ℝ) (hd : 0 < d) :
    deriv (fun d ↦ d + sin (π * d) / π) d = 1 + cos (π * d) := by
  have hder : HasDerivAt (fun d ↦ d + sin (π * d) / π) _ d :=
    (hasDerivAt_id' _).fun_add (((hasDerivAt_id' _).const_mul π).sin.div_const π)
  rw [hder.deriv]
  field_simp

/-- The sum of the zero-order and first-order amplitudes, which is the field at the centre of the clear part, equals d + s − t(1 − d − s). -/
theorem sum_of_order_amplitudes (t d s : ℝ) (ht : 0 < t) (hd : 0 < d) (es : s = sin (π * d) / π) :
    d - t * (1 - d) + (1 + t) * s = d + s - t * (1 - d - s) := by
  subst es
  ring

/-- The zero-order amplitude minus the first-order amplitude, which is the field at the centre of the background up to a constant phase factor, equals d − s − t(1 − d + s). -/
theorem difference_of_order_amplitudes (t d s : ℝ) (ht : 0 < t) (hd : 0 < d) (es : s = sin (π * d) / π) :
    d - t * (1 - d) - (1 + t) * s = d - s - t * (1 - d + s) := by
  subst es
  ring

/-- For t = tb, the zero-order amplitude is s/(1 − d + s). -/
theorem zero_order_amplitude_at_tb (d s tb : ℝ) (hd : 0 < d) (hne : 1 - d + s ≠ 0) (es : s = sin (π * d) / π)
    (etb : tb = (d - s) / (1 - d + s)) :
    d - tb * (1 - d) = s / (1 - d + s) := by
  subst etb es
  grind

end ZeroAndFirstDiffractionOrdersIn
